import Mathlib

/-!
# Boundary conditions for the sheet potential under an ohmic contact

A current q enters the semiconductor sheet beneath an ohmic metal contact at the edge facing the gap and passes into the metal along the contact. The metal is an equipotential, the specific contact resistivity is uniform, and current in the sheet flows only along the contact's length. The contact has length b and width w, and r is the sheet resistance beneath the metal. The transfer length l is the square root of the specific contact resistivity divided by r. At distance x from the gap edge, the potential of the sheet minus that of the metal is V(x) = q r l cosh((b − x)/l) / (w sinh(b/l)). The sheet current towards larger x is −(w/r) dV/dx.
-/

open Real

namespace BoundaryConditionsForTheSheetPotential

/-- For the potential V(x), the sheet current at the edge facing the gap, x = 0, equals the entering current q. -/
theorem sheet_current_at_gap_edge (q w r l b : ℝ) (hq : 0 < q) (hw : 0 < w) (hr : 0 < r) (hl : 0 < l) (hb : 0 < b) :
    (-w) / r * deriv (fun x ↦ q * r * l * cosh ((b - x) / l) / (w * sinh (b / l))) 0 = q := by
  have hder : HasDerivAt (fun x ↦ q * r * l * cosh ((b - x) / l) / (w * sinh (b / l))) _ 0 :=
    ((((hasDerivAt_id' _).const_sub b).div_const l).cosh.const_mul (q * r * l)).div_const (w * sinh (b / l))
  rw [hder.deriv]
  field_simp
  ring

/-- The derivative of the potential V(x) with respect to x is zero at the far edge of the contact, x = b. -/
theorem potential_gradient_zero_at_far_edge (q w r l b : ℝ) (hq : 0 < q) (hw : 0 < w) (hr : 0 < r) (hl : 0 < l) (hb : 0 < b) :
    deriv (fun x ↦ q * r * l * cosh ((b - x) / l) / (w * sinh (b / l))) b = 0 := by
  have hder : HasDerivAt (fun x ↦ q * r * l * cosh ((b - x) / l) / (w * sinh (b / l))) _ b :=
    ((((hasDerivAt_id' _).const_sub b).div_const l).cosh.const_mul (q * r * l)).div_const (w * sinh (b / l))
  rw [hder.deriv]
  norm_num

end BoundaryConditionsForTheSheetPotential
